import Mathlib

/-!
# Energy release rate of a pressurised blister under a clamped film

A circular blister of radius a lies under a film of thickness t, clamped at the rim to a rigid substrate and lifted by a pressure p. The film is linear elastic, isotropic and free of initial stress, and squared slopes are small. Y is its Young's modulus, nu its Poisson ratio and Dp its bending stiffness, Y t³/(12(1 − nu²)). The film strength is s, and f is the membrane share of the tensile stress at the rim when that stress reaches s. The membrane force per unit length is then f s t, and the bending moment per unit length is s(1 − f)t²/6. The energy release rate is the energy released per newly delaminated area at held pressure. It is taken as the sum of a bending term, moment²/(2 Dp), and a membrane term, (1 − nu²) force²/(2 Y t).
-/

open Real

namespace EnergyReleaseRateOfAPressurised

/-- For small deflections with bending alone, the energy release rate p²a⁴/(128 Dp) equals 3(1 − nu²)p²a⁴/(32 Y t³). -/
theorem bending_energy_release_rate_in_terms_of_modulus_and_thickness (a p t Y nu Dp : ℝ) (ha : 0 < a) (hp : 0 < p) (ht : 0 < t) (hY : 0 < Y) (hnu : 0 < nu)
    (hne : 12 * (1 - nu ^ 2) ≠ 0) (hne1 : 128 * Dp ≠ 0)
    (eDp : Dp = Y * t ^ 3 / (12 * (1 - nu ^ 2))) :
    p ^ 2 * a ^ 4 / (128 * Dp) = 3 * (1 - nu ^ 2) * p ^ 2 * a ^ 4 / (32 * Y * t ^ 3) := by
  subst eDp
  field_simp
  ring

/-- When the tensile stress at the rim equals the film strength, the bending and membrane terms of the energy release rate add up to (1 − nu²)s²t(1 − 2f + 4f²)/(6Y). -/
theorem energy_release_rate_at_film_strength_in_terms_of_membrane_share (t Y s nu f Dp : ℝ) (ht : 0 < t) (hY : 0 < Y) (hs : 0 < s) (hnu : 0 < nu) (hf : 0 < f)
    (hne : 12 * (1 - nu ^ 2) ≠ 0) (hne1 : 2 * Dp ≠ 0)
    (eDp : Dp = Y * t ^ 3 / (12 * (1 - nu ^ 2))) :
    (s * (1 - f) * t ^ 2 / 6) ^ 2 / (2 * Dp) + (1 - nu ^ 2) * (f * s * t) ^ 2 / (2 * Y * t) = (1 - nu ^ 2) * s ^ 2 * t * (1 - 2 * f + 4 * f ^ 2) / (6 * Y) := by
  subst eDp
  field_simp
  ring

end EnergyReleaseRateOfAPressurised
